import Mathlib

/-!
# Temperature dependence of the InCl₃ evaporation flux in plasma etching of InGaAs

An InGaAs surface is etched in a Cl₂/N₂ plasma. All indium is assumed to leave by thermal evaporation of InCl₃, which covers a flat surface at temperature T and has saturation pressure P₀·exp(−L/kT). The vapour is ideal, no molecule returns, and the evaporation rate does not depend on the vapour. The flux is then

J = αP₀·exp(−L/kT)/√(2πmkT),

where k is Boltzmann's constant, and the condensation coefficient α, pressure prefactor P₀, evaporation energy per molecule L and molecular mass m are constants.

In the first theorem, s = L/kT, so that J = αP₀/√(2πmL) · √s·exp(−s). In the second, th is the temperature T and b = L/k, so that ln J equals −b/th − (ln th)/2 plus a constant independent of temperature. Lean's log is the natural logarithm.
-/

open Real

namespace TemperatureDependenceOfTheInclEvaporation

/-- For s = L/kT > 0, the reduced evaporation flux √s·exp(−s) has derivative (1/(2s) − 1)·√s·exp(−s) with respect to s. -/
theorem deriv_reduced_evaporation_flux (s : ℝ) (hs : 0 < s) :
    deriv (fun s ↦ √s * exp (-s)) s = (1 / (2 * s) - 1) * √s * exp (-s) := by
  have hder : HasDerivAt (fun s ↦ √s * exp (-s)) _ s :=
    ((hasDerivAt_id' _).sqrt (by positivity)).fun_mul (hasDerivAt_id' _).fun_neg.exp
  rw [hder.deriv]
  field_simp
  rw [Real.sq_sqrt (by positivity)]
  ring

/-- For positive temperature th and positive b = L/k, the temperature-dependent part of ln J, −b/th − (ln th)/2, has derivative (b/th − 1/2)/th with respect to th. -/
theorem deriv_log_evaporation_flux_wrt_temperature (th b : ℝ) (hth : 0 < th) (hb : 0 < b) :
    deriv (fun th ↦ (-b) / th - log th / 2) th = (b / th - 1 / 2) / th := by
  have hder : HasDerivAt (fun th ↦ (-b) / th - log th / 2) _ th :=
    ((hasDerivAt_const _ (-b)).fun_div (hasDerivAt_id' _) (by positivity)).fun_sub (((hasDerivAt_id' _).log (by positivity)).div_const 2)
  rw [hder.deriv]
  ring

end TemperatureDependenceOfTheInclEvaporation
